import Mathlib

/-!
# Algebraic steps for two-electron integrals with a Gaussian geminal

Two electrons (atomic units) at separation r have Gaussian distributions with exponents p, q and centres P, Q. The correlation factor is the geminal f = exp(−g·r²); rho = pq/(p+q) and T = rho·|P−Q|². G₀ is a kernel's pair integral divided by (π/(p+q))^(3/2); for exp(−lam·r²) it is taken as (π/(rho+lam))^(3/2)·exp(−lam·T/(rho+lam)). GCsym is the closed form for G₀ of [f,[K,f]] = 8g²r²·exp(−2g·r²), K being the pair's kinetic energy. In the momentum-space integral for f/r, u is the integration variable and tu its substitute.

The other symbols are components along one Cartesian axis. In separating the pair exponent, x1, x2 are electron positions and Px, Qx the centres. In completing the square, x1 is the relative position and Px the component of P−Q. In the kinetic-energy identity, x1, x2 are electron momenta and y1, y2 are momentum transfers from electron 2 to electron 1.
-/

open Real

namespace AlgebraicStepsForTwoElectronIntegrals

/-- For positive p and q, the exponent of the two Gaussians along one axis splits into a square in the weighted centre (p·x1 + q·x2)/(p+q), with coefficient p+q, and a square in the relative position x1 − x2, with coefficient pq/(p+q). Each is measured from the same combination of Px and Qx. -/
theorem pair_exponent_separates_into_centre_and_relative_parts (p q x1 x2 Px Qx : ℝ) (hp : 0 < p) (hq : 0 < q) :
    p * (x1 - Px) ^ 2 + q * (x2 - Qx) ^ 2 = (p + q) * ((p * x1 + q * x2) / (p + q) - (p * Px + q * Qx) / (p + q)) ^ 2 + p * q / (p + q) * (x1 - x2 - (Px - Qx)) ^ 2 := by
  field_simp
  ring

/-- For positive rho and g, the exponent of the relative-position Gaussian centred at Px plus that of the geminal equals, along one axis, a single square with coefficient rho+g centred at rho·Px/(rho+g), plus the constant g·rho·Px²/(rho+g). -/
theorem complete_square_with_geminal_exponent (rho g x1 Px : ℝ) (hrho : 0 < rho) (hg : 0 < g) :
    rho * (x1 - Px) ^ 2 + g * x1 ^ 2 = (rho + g) * (x1 - rho * Px / (rho + g)) ^ 2 + g * rho * Px ^ 2 / (rho + g) := by
  field_simp
  ring

/-- For positive rho, g and T, −8g² times the derivative of the geminal closed form (π/(rho+lam))^(3/2)·exp(−lam·T/(rho+lam)) with respect to lam, at lam = 2g, equals GCsym = 8g²·(3/(2σ) + rho·T/σ²)·(π/σ)^(3/2)·exp(−2g·T/σ), where σ = rho + 2g. -/
theorem geminal_exponent_derivative_gives_commutator_closed_form (rho g T GCsym : ℝ) (hrho : 0 < rho) (hg : 0 < g) (hT : 0 < T)
    (eGCsym : GCsym = 8 * g ^ 2 * (3 / (2 * (rho + 2 * g)) + rho * T / (rho + 2 * g) ^ 2) * (√(π / (rho + 2 * g))) ^ 3 * exp ((-2) * g * T / (rho + 2 * g))) :
    (-8) * g ^ 2 * deriv (fun lam ↦ (√(π / (rho + lam))) ^ 3 * exp ((-lam) * T / (rho + lam))) (2 * g) = GCsym := by
  subst eGCsym
  have hder : HasDerivAt (fun lam ↦ (√(π / (rho + lam))) ^ 3 * exp ((-lam) * T / (rho + lam))) _ (2 * g) :=
    ((((hasDerivAt_const _ π).fun_div ((hasDerivAt_id' _).const_add rho) (by positivity)).sqrt (by positivity)).fun_pow 3).fun_mul (((hasDerivAt_id' _).fun_neg.mul_const T).fun_div ((hasDerivAt_id' _).const_add rho) (by positivity)).exp
  rw [hder.deriv]
  grind

/-- For positive rho, g, u and rho + g − rho·u², the substitution tu = u·√g/√(rho + g − rho·u²) turns g/(rho + g − rho·u²), the coefficient of −T in the exponent of the f/r integrand, into (g + rho·tu²)/(rho + g). -/
theorem exponent_coefficient_under_boys_substitution (rho g u tu : ℝ) (hrho : 0 < rho) (hg : 0 < g) (hu : 0 < u)
    (hne : √(rho + g - rho * u ^ 2) ≠ 0) (hne1 : rho + g - rho * u ^ 2 ≠ 0)
    (etu : tu = u * √g / √(rho + g - rho * u ^ 2)) :
    g / (rho + g - rho * u ^ 2) = (g + rho * tu ^ 2) / (rho + g) := by
  subst etu
  grind

/-- Let ε(y) = ((x1+y)² + (x2−y)²)/2 be the pair's kinetic energy along one axis after a momentum transfer y. Then ε(y1) + ε(y2) − ε(0) − ε(y1+y2) = −2·y1·y2, whatever the electron momenta x1 and x2. -/
theorem kinetic_energy_second_difference_independent_of_momenta (x1 x2 y1 y2 : ℝ) :
    ((x1 + y1) ^ 2 + (x2 - y1) ^ 2) / 2 + ((x1 + y2) ^ 2 + (x2 - y2) ^ 2) / 2 - (x1 ^ 2 + x2 ^ 2) / 2 - ((x1 + y1 + y2) ^ 2 + (x2 - y1 - y2) ^ 2) / 2 = (-2) * y1 * y2 := by
  ring

end AlgebraicStepsForTwoElectronIntegrals
